import Mathlib

/-!
# Volume and enthalpy fluctuations of an ideal gas at constant pressure

A metal vapour is modelled as noninteracting classical particles under a frictionless piston at constant temperature and pressure. Here p is the pressure P, t is the thermal energy kT (k is Boltzmann's constant), n is the particle number, and fs is the number of quadratic kinetic energy terms per particle (3 for an atom). All are positive reals. The enthalpy is H = E + PV, with gas energy E and volume V.

Taken as premises from the isothermal-isobaric ensemble are the means ⟨V⟩ = (n + 1)t/p and ⟨H⟩ = ((fs/2 + 1)n + 1)t, the fluctuation formulas Var H = t² ∂⟨H⟩/∂t, Var V = −t ∂⟨V⟩/∂p and Cov(V, H) = t² ∂⟨V⟩/∂t, and the kinetic energy variance (fs·n/2)t². Derivatives in t are with respect to kT at fixed p; derivatives in p are at fixed t.
-/

open Real

namespace VolumeAndEnthalpyFluctuationsOfAn

/-- For the mean volume ⟨V⟩ = (n + 1)t/p, the isothermal compressibility −(∂⟨V⟩/∂p)/⟨V⟩ equals 1/p. -/
theorem isothermal_compressibility_eq_inverse_pressure (p t n : ℝ) (hp : 0 < p) (ht : 0 < t) (hn : 0 < n) :
    (-deriv (fun p ↦ (n + 1) * t / p) p) / ((n + 1) * t / p) = 1 / p := by
  have hder : HasDerivAt (fun p ↦ (n + 1) * t / p) _ p :=
    (hasDerivAt_const _ ((n + 1) * t)).fun_div (hasDerivAt_id' _) (by positivity)
  rw [hder.deriv]
  field_simp
  ring

/-- For the mean volume ⟨V⟩ = (n + 1)t/p, the relative expansion per unit thermal energy, (∂⟨V⟩/∂t)/⟨V⟩, equals 1/t. -/
theorem relative_expansion_eq_inverse_thermal_energy (p t n : ℝ) (hp : 0 < p) (ht : 0 < t) (hn : 0 < n) :
    deriv (fun t ↦ (n + 1) * t / p) t / ((n + 1) * t / p) = 1 / t := by
  have hder : HasDerivAt (fun t ↦ (n + 1) * t / p) _ t :=
    ((hasDerivAt_id' _).const_mul (n + 1)).div_const p
  rw [hder.deriv]
  field_simp

/-- For the mean enthalpy ⟨H⟩ = ((fs/2 + 1)n + 1)t, the expression t² ∂⟨H⟩/∂t for the enthalpy variance equals ((fs/2 + 1)n + 1)t². -/
theorem enthalpy_variance_from_mean_enthalpy (t n fs : ℝ) (ht : 0 < t) (hn : 0 < n) (hfs : 0 < fs) :
    t ^ 2 * deriv (fun t ↦ ((fs / 2 + 1) * n + 1) * t) t = ((fs / 2 + 1) * n + 1) * t ^ 2 := by
  have hder : HasDerivAt (fun t ↦ ((fs / 2 + 1) * n + 1) * t) _ t :=
    (hasDerivAt_id' _).const_mul ((fs / 2 + 1) * n + 1)
  rw [hder.deriv]
  ring

/-- For the mean volume ⟨V⟩ = (n + 1)t/p, the expression −t ∂⟨V⟩/∂p for the volume variance equals (n + 1)(t/p)². -/
theorem volume_variance_from_mean_volume (p t n : ℝ) (hp : 0 < p) (ht : 0 < t) (hn : 0 < n) :
    (-t) * deriv (fun p ↦ (n + 1) * t / p) p = (n + 1) * (t / p) ^ 2 := by
  have hder : HasDerivAt (fun p ↦ (n + 1) * t / p) _ p :=
    (hasDerivAt_const _ ((n + 1) * t)).fun_div (hasDerivAt_id' _) (by positivity)
  rw [hder.deriv]
  ring

/-- For the mean volume ⟨V⟩ = (n + 1)t/p, the expression t² ∂⟨V⟩/∂t for the covariance of volume and enthalpy equals (n + 1)t²/p. -/
theorem volume_enthalpy_covariance_from_mean_volume (p t n : ℝ) (hp : 0 < p) (ht : 0 < t) (hn : 0 < n) :
    t ^ 2 * deriv (fun t ↦ (n + 1) * t / p) t = (n + 1) * t ^ 2 / p := by
  have hder : HasDerivAt (fun t ↦ (n + 1) * t / p) _ t :=
    ((hasDerivAt_id' _).const_mul (n + 1)).div_const p
  rw [hder.deriv]
  ring

/-- The kinetic part (fs·n/2)t² and the piston part, p² times the volume variance (n + 1)(t/p)², add up to the enthalpy variance ((fs/2 + 1)n + 1)t². -/
theorem kinetic_and_piston_parts_sum_to_enthalpy_variance (p t n fs : ℝ) (hp : 0 < p) (ht : 0 < t) (hn : 0 < n) (hfs : 0 < fs) :
    fs * n / 2 * t ^ 2 + p ^ 2 * (n + 1) * (t / p) ^ 2 = ((fs / 2 + 1) * n + 1) * t ^ 2 := by
  field_simp
  ring

/-- The squared correlation coefficient of volume and enthalpy, formed as the square of the covariance (n + 1)t²/p divided by the product of the variances (n + 1)(t/p)² and ((fs/2 + 1)n + 1)t², equals (n + 1)/((fs/2 + 1)n + 1). -/
theorem squared_volume_enthalpy_correlation (p t n fs : ℝ) (hp : 0 < p) (ht : 0 < t) (hn : 0 < n) (hfs : 0 < fs) :
    ((n + 1) * t ^ 2 / p) ^ 2 / ((n + 1) * (t / p) ^ 2 * ((fs / 2 + 1) * n + 1) * t ^ 2) = (n + 1) / ((fs / 2 + 1) * n + 1) := by
  field_simp

end VolumeAndEnthalpyFluctuationsOfAn
